import Mathlib

/-!
# Presheath, sheath and the layer between them in an ionisation-driven plasma

A steady planar plasma has Boltzmann electrons (temperature Tₑ, central density n₀) and cold collisionless ions, created at rest at rate ν per electron. With Bohm speed cₛ, z is distance from the centre and ε the central Debye length, both in units cₛ/ν. v is ion speed over cₛ, and nq the quasi-neutral density over n₀. With the potential φ zero at the centre, w = −eφ/Tₑ − ln 2 is the drop beyond the Bohm point, so the electron density over n₀ is exp(−w)/2. The ion flux over n₀cₛ is 1/2+g, and K = ε²(dw/dz)²/2. Poisson's equation becomes

ε²d²w/dz² = (1/2+g)²/(1−exp(−w)/2+K) − exp(−w)/2;

rhsfull is its right side as one fraction. In the sheath, g = 0 and Gs = 2K is the squared normalised field. In the layer between presheath and sheath, w = mu·y with mu = ε^(2/5).
-/

open Real

namespace PresheathSheathAndTheLayerBetween

/-- For ion speed v > 0 and quasi-neutral density nq = 1/(1 + v²), the square of the ion flux nq·v equals 1/4 − (nq − 1/2)². -/
theorem presheath_flux_squared_in_terms_of_density (v nq : ℝ) (hv : 0 < v) (enq : nq = 1 / (1 + v ^ 2)) :
    (nq * v) ^ 2 = 1 / 4 - (nq - 1 / 2) ^ 2 := by
  subst enq
  field_simp
  ring

/-- For v > 0, the presheath position z = 2 arctan v − v has the derivative dz/dv = (1 − v²)/(1 + v²). -/
theorem presheath_position_derivative_wrt_ion_speed (v : ℝ) (hv : 0 < v) :
    deriv (fun v ↦ 2 * arctan v - v) v = (1 - v ^ 2) / (1 + v ^ 2) := by
  have hder : HasDerivAt (fun v ↦ 2 * arctan v - v) _ v :=
    ((hasDerivAt_id' _).arctan.const_mul 2).fun_sub (hasDerivAt_id' _)
  rw [hder.deriv]
  field_simp
  ring

/-- For w > 0, half the derivative of Gs = √(1 + 2w) + exp(−w) − 2 with respect to w equals the right side of Poisson's equation with ion flux 1/2 and K = Gs/2, provided its denominator is nonzero. -/
theorem half_derivative_of_sheath_field_squared_eq_space_charge (w Gs : ℝ) (hw : 0 < w) (hne : 1 - exp (-w) / 2 + Gs / 2 ≠ 0)
    (eGs : Gs = √(1 + 2 * w) + exp (-w) - 2) :
    deriv (fun w ↦ √(1 + 2 * w) + exp (-w) - 2) w / 2 = 1 / 4 / (1 - exp (-w) / 2 + Gs / 2) - exp (-w) / 2 := by
  subst eGs
  have hder : HasDerivAt (fun w ↦ √(1 + 2 * w) + exp (-w) - 2) _ w :=
    (((((hasDerivAt_id' _).const_mul 2).const_add 1).sqrt (by positivity)).fun_add (hasDerivAt_id' _).fun_neg.exp).sub_const 2
  rw [hder.deriv]
  ring

/-- For positive w, g and K and a nonzero denominator, the right side of Poisson's equation equals the single fraction [g + g² + (1 − exp(−w))²/4 − K exp(−w)/2] / [1 − exp(−w)/2 + K]. -/
theorem space_charge_over_common_denominator (w g K rhsfull : ℝ) (hw : 0 < w) (hg : 0 < g) (hK : 0 < K)
    (hne : 1 - exp (-w) / 2 + K ≠ 0)
    (erhsfull : rhsfull = (g + g ^ 2 + (1 - exp (-w)) ^ 2 / 4 - K * exp (-w) / 2) / (1 - exp (-w) / 2 + K)) :
    (1 / 2 + g) ^ 2 / (1 - exp (-w) / 2 + K) - exp (-w) / 2 = rhsfull := by
  subst erhsfull
  grind

/-- At fixed scaled potential drop y > 0, the normalised electron density in the layer, exp(−mu·y)/2, has the derivative −y/2 with respect to mu at mu = 0. -/
theorem layer_electron_density_first_order_coefficient (y : ℝ) (hy : 0 < y) :
    deriv (fun mu ↦ exp ((-mu) * y) / 2) 0 = (-y) / 2 := by
  have hder : HasDerivAt (fun mu ↦ exp ((-mu) * y) / 2) _ 0 :=
    ((hasDerivAt_id' _).fun_neg.mul_const y).exp.div_const 2
  rw [hder.deriv]
  norm_num

end PresheathSheathAndTheLayerBetween
